import Mathlib

/-!
# Hückel levels with nearest-neighbour overlap: identities of Wheland's model

Wheland's model is Hückel theory of π electrons with overlap between bonded centres. The Hamiltonian matrix is al·I + be·A and the overlap matrix I + s·A, where A is the adjacency matrix, al the Coulomb integral, be the resonance integral and s > 0 the overlap integral. The overlap matrix is assumed positive definite and γ = be − s·al negative; g stands for |γ| = −γ. V is a constant added to the one-electron operator.

The following is taken as given. Each eigenvalue x of A yields a level E(x) = (al + be·x)/(1 + s·x), bonding for positive x and antibonding for negative x. In alternant systems the non-zero eigenvalues form pairs ±x. A three-centre ring has eigenvalues 2, −1, −1. Ethylene has ±1; nb and na count the electrons in its bonding and antibonding orbitals.
-/

open Real

namespace HCkelLevelsWithNearestNeighbour

/-- Moving the zero of energy, which turns al into al + V and be into be + s·V, leaves γ = be − s·al unchanged. -/
theorem gamma_independent_of_energy_zero (al be V s : ℝ) (hs : 0 < s) :
    be + s * V - s * (al + V) = be - s * al := by
  ring

/-- For x > 0, the orbital energy (al + be·x)/(1 + s·x) equals al + γx/(1 + s·x), with γ = be − s·al. -/
theorem bonding_energy_in_terms_of_gamma (al be s x : ℝ) (hs : 0 < s) (hx : 0 < x) :
    (al + be * x) / (1 + s * x) = al + (be - s * al) * x / (1 + s * x) := by
  field_simp
  ring

/-- At x > 0, the derivative of the orbital energy E(x) = al − g·x/(1 + s·x) with respect to x is −g/(1 + s·x)². -/
theorem derivative_of_bonding_energy_wrt_eigenvalue (al g s x : ℝ) (hg : 0 < g) (hs : 0 < s) (hx : 0 < x) :
    deriv (fun x ↦ al - g * x / (1 + s * x)) x = (-g) / (1 + s * x) ^ 2 := by
  have hder : HasDerivAt (fun x ↦ al - g * x / (1 + s * x)) _ x :=
    (((hasDerivAt_id' _).const_mul g).fun_div (((hasDerivAt_id' _).const_mul s).const_add 1) (by positivity)).const_sub al
  rw [hder.deriv]
  ring

/-- For a pair ±x with x > 0, the rise g·x/(1 − s·x) of the antibonding level above al, divided by the fall g·x/(1 + s·x) of the bonding level below al, is (1 + s·x)/(1 − s·x). -/
theorem ratio_of_antibonding_rise_to_bonding_fall (g s x : ℝ) (hg : 0 < g) (hs : 0 < s) (hx : 0 < x) (hne : 1 - s * x ≠ 0) :
    g * x / (1 - s * x) / (g * x / (1 + s * x)) = (1 + s * x) / (1 - s * x) := by
  field_simp

/-- For a pair ±x with x > 0, the separation E(−x) − E(x) of the antibonding and bonding levels is 2g·x/(1 − s²x²). -/
theorem separation_of_paired_levels (al g s x : ℝ) (hg : 0 < g) (hs : 0 < s) (hx : 0 < x) (hne : 1 - s * x ≠ 0)
    (hne1 : 1 - s ^ 2 * x ^ 2 ≠ 0) :
    al + g * x / (1 - s * x) - (al - g * x / (1 + s * x)) = 2 * g * x / (1 - s ^ 2 * x ^ 2) := by
  grind

/-- For a pair ±x with x > 0, the midpoint of the two levels is displaced from al by g·s·x²/(1 − s²x²). -/
theorem midpoint_shift_of_paired_levels (al g s x : ℝ) (hg : 0 < g) (hs : 0 < s) (hx : 0 < x) (hne : 1 - s * x ≠ 0)
    (hne1 : 1 - s ^ 2 * x ^ 2 ≠ 0) :
    (al + g * x / (1 - s * x) + (al - g * x / (1 + s * x))) / 2 - al = g * s * x ^ 2 / (1 - s ^ 2 * x ^ 2) := by
  grind

/-- For x > 0, the fall x/(1 + s·x) of a bonding level below al, in units of g, equals its simple Hückel value x minus the overlap term s·x²/(1 + s·x). -/
theorem bonding_fall_eq_huckel_term_minus_overlap_term (s x : ℝ) (hs : 0 < s) (hx : 0 < x) :
    x / (1 + s * x) = x - s * x ^ 2 / (1 + s * x) := by
  field_simp
  ring

/-- In the three-centre ring, the summed rise 2/(1 − s) of the two antibonding levels minus the fall 2/(1 + 2s) of the bonding level is 6s/[(1 − s)(1 + 2s)], all in units of g. -/
theorem three_ring_excess_of_rise_over_fall (s : ℝ) (hs : 0 < s) (hne : 1 - s ≠ 0) (hne1 : (1 - s) * (1 + 2 * s) ≠ 0) :
    2 / (1 - s) - 2 / (1 + 2 * s) = 6 * s / ((1 - s) * (1 + 2 * s)) := by
  field_simp
  ring

/-- The overlap terms s·x²/(1 + s·x), summed over the eigenvalues x = 2, −1, −1 of the three-centre ring, give 6s/[(1 − s)(1 + 2s)]. -/
theorem three_ring_sum_of_overlap_terms (s : ℝ) (hs : 0 < s) (hne : 1 - s ≠ 0) (hne1 : (1 - s) * (1 + 2 * s) ≠ 0) :
    s * (4 / (1 + 2 * s) + 2 / (1 - s)) = 6 * s / ((1 - s) * (1 + 2 * s)) := by
  field_simp
  ring

/-- In ethylene, nb electrons displaced from al by −1/(1 + s) each and na electrons displaced by 1/(1 − s) each have the total displacement [(nb + na)·s − (nb − na)]/(1 − s²), with energies in units of g. -/
theorem ethylene_pi_energy_from_occupations (s nb na : ℝ) (hs : 0 < s) (hne : 1 - s ≠ 0) (hne1 : 1 - s ^ 2 ≠ 0) :
    (-nb) / (1 + s) + na / (1 - s) = ((nb + na) * s - (nb - na)) / (1 - s ^ 2) := by
  field_simp
  ring

end HCkelLevelsWithNearestNeighbour
